import Mathlib

/-!
# Two overlapping orbitals: the reduced coupling and the three-electron energy shift

Two real, normalised, symmetry-equivalent atomic orbitals φ₁ and φ₂ have overlap s = ⟨φ₁|φ₂⟩, with 0 < s < 1. The one-electron Hamiltonian H is real, spin-independent and shares their symmetry. Its diagonal element is A = ⟨φ₁|H|φ₁⟩ = ⟨φ₂|H|φ₂⟩, its off-diagonal element is B = ⟨φ₁|H|φ₂⟩, and D0 = B − s·A is the reduced coupling. Adding a constant k to H moves the zero of energy, turning A into A + k and B into B + k·s.

The in-phase and out-of-phase levels, taken as given here, are A + D0/(1 + s) and A − D0/(1 − s). For D0 < 0 the in-phase level is the lower one. Electrons are independent, each level holds at most two, and energy shifts are counted from A per electron.
-/

open Real

namespace TwoOverlappingOrbitalsTheReducedCoupling

/-- Replacing A by A + k and B by B + k·s, as a shift of the zero of energy does, leaves the reduced coupling D0 = B − s·A unchanged. -/
theorem reduced_coupling_independent_of_energy_zero (s A B k D0 : ℝ) (hs : 0 < s) (eD0 : D0 = B - s * A) :
    B + k * s - s * (A + k) = D0 := by
  subst eD0
  ring

/-- The shift 2·D0/(1 + s) of two electrons in the in-phase level and the shift −D0/(1 − s) of one electron in the out-of-phase level add up to D0·(1 − 3s)/(1 − s²). -/
theorem three_electron_shift_closed_form (s A B D0 : ℝ) (hs : 0 < s) (hne : 1 - s ≠ 0) (hne1 : 1 - s ^ 2 ≠ 0)
    (eD0 : D0 = B - s * A) :
    2 * D0 / (1 + s) - D0 / (1 - s) = D0 * (1 - 3 * s) / (1 - s ^ 2) := by
  subst eD0
  field_simp
  ring

end TwoOverlappingOrbitalsTheReducedCoupling
